import Mathlib

/-!
# Mode count and driven response of fictitious orbital oscillations in Car–Parrinello dynamics

In Car–Parrinello dynamics the Kohn–Sham orbitals carry a fictitious mass and oscillate about the ground state. Nn complex orthonormal orbitals are expanded in Mm basis functions, giving 2·Nn·Mm real coefficients subject to Nn² real constraints. Small displacements comprise 2·Nn·(Mm − Nn) real occupied–empty coordinates, Nn·(Nn − 1) real coordinates of occupied pairs, and Nn phases. Both Nn and Mm are treated as positive reals.

A nuclear vibration is modelled as a prescribed motion Amp·cos(Om·t) of the minimum of an orbital mode, with amplitude Amp, angular frequency Om and time t. For a mode of angular frequency ω, the displacement u obeys ü = −ω²(u − Amp·cos(Om·t)). With the frequency ratio rr = ω/Om, the solution proportional to cos(Om·t) is ud = Amp·cos(Om·t)/(1 − 1/rr²); this expression is taken as a hypothesis.
-/

open Real

namespace ModeCountAndDrivenResponseOf

/-- The numbers of real occupied–empty coordinates, real occupied-pair coordinates and phases add up to 2·Nn·Mm − Nn², the number of real expansion coefficients less the number of orthonormality constraints. -/
theorem mode_count_eq_coefficients_minus_constraints (Nn Mm : ℝ) (hNn : 0 < Nn) (hMm : 0 < Mm) :
    2 * Nn * (Mm - Nn) + Nn * (Nn - 1) + Nn = 2 * Nn * Mm - Nn ^ 2 := by
  ring

/-- For rr² ≠ 1, the driven displacement ud = Amp·cos(Om·t)/(1 − 1/rr²) minus the position Amp·cos(Om·t) of the moving minimum equals that position times 1/(rr² − 1). -/
theorem driven_mode_excess_displacement (t Om Amp rr ud : ℝ) (ht : 0 < t) (hOm : 0 < Om) (hAmp : 0 < Amp) (hrr : 0 < rr)
    (hne : 1 - 1 / rr ^ 2 ≠ 0) (hne1 : rr ^ 2 - 1 ≠ 0)
    (eud : ud = Amp * cos (Om * t) / (1 - 1 / rr ^ 2)) :
    ud - Amp * cos (Om * t) = Amp * cos (Om * t) / (rr ^ 2 - 1) := by
  subst eud
  field_simp
  ring

end ModeCountAndDrivenResponseOf
